import Mathlib

/-!
# Self-consistent charge in a two-orbital CNDO/2 model of LiF: the quartic and its resolvent cubic

A CNDO/2 model of LiF places two electrons in a lithium s orbital (atom A) and a fluorine pσ orbital (atom B), with resonance integral −t. At fixed separation the energy is E = const−Δq+ηq²−2tp, where q is the net charge on lithium and p = √(1−q²) is the off-diagonal density matrix element. Here Δ = U_A−U_B+(γ_AA−γ_BB)/2 and η = (γ_AA+γ_BB)/4−γ_AB/2, with one-centre orbital core energies U and electron repulsion integrals γ. It is assumed that t > 0 and 0 < 2η < Δ. Self-consistency means ∂E/∂q = −Δ+2ηq+2tq/p = 0.

In the theorems, taus is 2t/Δ and ks is 2η/Δ. The variables qu and pu are q and p expressed through a parameter us, which turns the self-consistency condition into a quartic. The auxiliary unknown zs serves to write this quartic as (us²+(taus−ks)·us+zs)² − (r·us−s)², with r² = (taus−ks)²+2·zs and s² = 1+zs², which requires r·s = taus+ks−(taus−ks)·zs.
-/

open Real

namespace SelfConsistentChargeInATwo

/-- With qu = 2·us/(1+us²) and pu = (1−us²)/(1+us²), the self-consistency expression −pu + ks·qu·pu + taus·qu, which is (p/Δ)·∂E/∂q, multiplied by (1+us²)² equals the quartic us⁴ + 2(taus−ks)·us³ + 2(taus+ks)·us − 1. -/
theorem self_consistency_expression_eq_quartic (us taus ks pu qu : ℝ) (hus : 0 < us) (htaus : 0 < taus) (hks : 0 < ks)
    (epu : pu = (1 - us ^ 2) / (1 + us ^ 2)) (equ : qu = 2 * us / (1 + us ^ 2)) :
    ((-pu) + ks * qu * pu + taus * qu) * (1 + us ^ 2) ^ 2 = us ^ 4 + 2 * (taus - ks) * us ^ 3 + 2 * (taus + ks) * us - 1 := by
  subst equ epu
  field_simp
  ring

/-- The difference r²s² − (taus+ks−(taus−ks)·zs)² between the squared sides of the condition for writing the quartic as a difference of squares equals twice the resolvent cubic zs³ + (1+taus²−ks²)·zs − 2·taus·ks. -/
theorem squared_factorisation_condition_eq_twice_resolvent_cubic (taus ks zs : ℝ) (htaus : 0 < taus) (hks : 0 < ks) (hzs : 0 < zs) :
    ((taus - ks) ^ 2 + 2 * zs) * (1 + zs ^ 2) - (taus + ks - (taus - ks) * zs) ^ 2 = 2 * (zs ^ 3 + (1 + taus ^ 2 - ks ^ 2) * zs - 2 * taus * ks) := by
  ring

/-- At zs = 1 the resolvent cubic takes the value (taus−ks)² + 2(1−ks²). -/
theorem resolvent_cubic_value_at_one (taus ks : ℝ) (htaus : 0 < taus) (hks : 0 < ks) :
    1 ^ 3 + (1 + taus ^ 2 - ks ^ 2) * 1 - 2 * taus * ks = (taus - ks) ^ 2 + 2 * (1 - ks ^ 2) := by
  ring

end SelfConsistentChargeInATwo
